import Mathlib

/-!
# Fractional charges in restricted Hartree–Fock for a dissociated two-electron diatomic

A two-electron diatomic is treated in restricted Hartree–Fock (RHF) at infinite separation, with one fixed 1s function on each nucleus, A and B. All two-centre integrals vanish. eA and eB are the one-electron energies; UA and UB are the positive on-site repulsions. Both electrons occupy one orbital with weight x on A, so A holds 2x electrons on average. The RHF energy, taken as a premise, is

Ex = 2x·eA + 2(1−x)·eB + x²·UA + (1−x)²·UB.

The fragments' Fock levels are eA+x·UA and eB+(1−x)·UB. TA = 2eA+UA, TB = 2eB+UB and TC = eA+eB are the total energies with both electrons on A, both on B, and one on each (the covalent state). DA = TA−TC and DB = TB−TC are the electron-transfer costs. xs = (eB−eA+UB)/(UA+UB) is the vertex of the parabola Ex; it is the RHF weight when it lies between 0 and 1.
-/

open Real

namespace FractionalChargesInRestrictedHartreeFock

/-- The RHF energy is the sum of the energies of the states with both electrons on A, one on each centre, and both on B, weighted by x², 2x(1−x) and (1−x)². -/
theorem rhf_energy_eq_weighted_sum_of_state_energies (x eA eB UA UB Ex TA TB TC : ℝ) (hx : 0 < x) (hUA : 0 < UA) (hUB : 0 < UB)
    (eEx : Ex = 2 * x * eA + 2 * (1 - x) * eB + x ^ 2 * UA + (1 - x) ^ 2 * UB)
    (eTA : TA = 2 * eA + UA) (eTB : TB = 2 * eB + UB) (eTC : TC = eA + eB) :
    x ^ 2 * TA + 2 * x * (1 - x) * TC + (1 - x) ^ 2 * TB = Ex := by
  subst eTC eTB eTA eEx
  ring

/-- The RHF energy is the covalent energy plus the electron-transfer costs DA and DB, weighted by x² and (1−x)². -/
theorem rhf_energy_eq_covalent_plus_transfer_costs (x eA eB UA UB DA DB Ex TC : ℝ) (hx : 0 < x) (hUA : 0 < UA) (hUB : 0 < UB)
    (eDA : DA = eA + UA - eB) (eDB : DB = eB + UB - eA)
    (eEx : Ex = 2 * x * eA + 2 * (1 - x) * eB + x ^ 2 * UA + (1 - x) ^ 2 * UB)
    (eTC : TC = eA + eB) :
    TC + x ^ 2 * DA + (1 - x) ^ 2 * DB = Ex := by
  subst eTC eEx eDB eDA
  ring

/-- The RHF energy equals TC + DA·DB/(DA+DB) plus (DA+DB) times the squared deviation of x from DB/(DA+DB). -/
theorem rhf_energy_completed_square (x eA eB UA UB DA DB Ex TC : ℝ) (hx : 0 < x) (hUA : 0 < UA) (hUB : 0 < UB)
    (hne : DA + DB ≠ 0) (eDA : DA = eA + UA - eB) (eDB : DB = eB + UB - eA)
    (eEx : Ex = 2 * x * eA + 2 * (1 - x) * eB + x ^ 2 * UA + (1 - x) ^ 2 * UB)
    (eTC : TC = eA + eB) :
    TC + DA * DB / (DA + DB) + (DA + DB) * (x - DB / (DA + DB)) ^ 2 = Ex := by
  subst eTC eEx eDB eDA
  field_simp
  ring

/-- At x = xs the RHF energy expression equals the covalent energy eA + eB plus DA·DB/(UA+UB). -/
theorem rhf_energy_at_vertex (eA eB UA UB DA DB xs : ℝ) (hUA : 0 < UA) (hUB : 0 < UB) (eDA : DA = eA + UA - eB)
    (eDB : DB = eB + UB - eA) (exs : xs = (eB - eA + UB) / (UA + UB)) :
    2 * xs * eA + 2 * (1 - xs) * eB + xs ^ 2 * UA + (1 - xs) ^ 2 * UB = eA + eB + DA * DB / (UA + UB) := by
  subst exs eDB eDA
  field_simp
  ring

/-- At x = xs the mean electron number on A minus one, 2xs − 1, equals the difference of the transfer costs, DB − DA, divided by UA + UB. -/
theorem excess_population_at_vertex (eA eB UA UB DA DB xs : ℝ) (hUA : 0 < UA) (hUB : 0 < UB) (eDA : DA = eA + UA - eB)
    (eDB : DB = eB + UB - eA) (exs : xs = (eB - eA + UB) / (UA + UB)) :
    2 * xs - 1 = (DB - DA) / (UA + UB) := by
  subst exs eDB eDA
  field_simp
  ring

/-- At x = 1/2, with one electron on each fragment on average, the RHF energy lies (UA+UB)/4 above the covalent energy. -/
theorem rhf_energy_excess_at_equal_populations (eA eB UA UB TC : ℝ) (hUA : 0 < UA) (hUB : 0 < UB) (eTC : TC = eA + eB) :
    2 * (1 / 2) * eA + 2 * (1 - 1 / 2) * eB + (1 / 2) ^ 2 * UA + (1 - 1 / 2) ^ 2 * UB - TC = (UA + UB) / 4 := by
  subst eTC
  ring

/-- At x = xs the Fock levels of fragments A and B are equal. -/
theorem fock_levels_equal_at_vertex (eA eB UA UB xs : ℝ) (hUA : 0 < UA) (hUB : 0 < UB)
    (exs : xs = (eB - eA + UB) / (UA + UB)) :
    eA + xs * UA = eB + (1 - xs) * UB := by
  subst exs
  field_simp
  ring

/-- At x = xs the orbital's one-electron energy xs·eA + (1−xs)·eB and the Fock level eA + xs·UA add up to eA + eB + DA·DB/(UA+UB). -/
theorem one_electron_energy_plus_fock_level_at_vertex (eA eB UA UB DA DB xs : ℝ) (hUA : 0 < UA) (hUB : 0 < UB) (eDA : DA = eA + UA - eB)
    (eDB : DB = eB + UB - eA) (exs : xs = (eB - eA + UB) / (UA + UB)) :
    xs * eA + (1 - xs) * eB + eA + xs * UA = eA + eB + DA * DB / (UA + UB) := by
  subst exs eDB eDA
  ring

end FractionalChargesInRestrictedHartreeFock
